import Mathlib

/-!
# Electron–nuclear flip-flops and the spread of a nuclear spin

A spin-1/2 nucleus exchanges spin with mobile electrons through the contact interaction. Electrons of each spin projection have a Fermi distribution in orbital energy, with a common temperature T but separate chemical potentials. In a forward flip-flop the electron goes from spin up to spin down and the nucleus from down to up; the orbital motion takes up the Zeeman energy released.

In units of k_BT, x > 0 is this released energy, u the orbital energy of the spin-up electron state, u + x that of the spin-down state, and a and b the chemical potentials of spin-up and spin-down electrons. The occupations of these two states are fu (spin up) and fd (spin down). The nuclear polarization p > 0 is the population of nuclear spin projection +1/2 minus that of −1/2, the two populations adding up to 1.
-/

open Real

namespace ElectronNuclearFlipFlopsAndThe

/-- The occupation factor of the forward flip-flop (initial electron state filled, final one empty), divided by that of the reverse flip-flop, is exp(x + a − b). -/
theorem flip_flop_occupation_factor_ratio (x u a b fd fu : ℝ) (hx : 0 < x) (hne : fd * (1 - fu) ≠ 0)
    (efd : fd = 1 / (exp (u + x - b) + 1)) (efu : fu = 1 / (exp (u - a) + 1)) :
    fu * (1 - fd) / (fd * (1 - fu)) = exp (x + a - b) := by
  subst efu efd
  simp only [Real.exp_add, Real.exp_sub, Real.exp_neg]
  field_simp
  ring

/-- The spin projection of a spin-1/2 nucleus with polarization p has the variance (1 − p²)/4 about its mean p/2. -/
theorem nuclear_spin_variance_of_polarization (p : ℝ) (hp : 0 < p) :
    (1 + p) / 2 * (1 / 2 - p / 2) ^ 2 + (1 - p) / 2 * ((-1) / 2 - p / 2) ^ 2 = (1 - p ^ 2) / 4 := by
  ring

end ElectronNuclearFlipFlopsAndThe
